import Mathlib

/-!
# Reaction quotient for depositing a solid from two gases

The reaction a A(g) + b B(g) = S(s) + c C(g) runs in an ideal gas at fixed temperature and pressure. The solid S is pure and has activity one. The feed contains A, B and an inert diluent, but no C.

The stoichiometric coefficients are a, b and c. N is the total amount of A plus B in the feed, x is the fraction of A in N, and D is the amount of diluent. xi is the amount of solid formed, and q is the pressure divided by the standard pressure. The amounts of A, B and C present are then x·N − a·xi, (1 − x)·N − b·xi and c·xi, and the total amount of gas is N + D + (c − a − b)·xi. Where u, v and w appear, they stand for the amounts of A, B and C present.
-/

open Real

namespace ReactionQuotientForDepositingASolid

/-- The derivative of the logarithm of the reaction quotient with respect to xi, at fixed feed and pressure, is the sum of each gaseous reactant's and product's squared coefficient divided by its amount, minus (c − a − b)² divided by the total amount of gas. -/
theorem deriv_log_reaction_quotient_wrt_solid_amount (a b c xi N D q x : ℝ) (ha : 0 < a) (hb : 0 < b) (hc : 0 < c) (hxi : 0 < xi) (hN : 0 < N)
    (hD : 0 < D) (hq : 0 < q) (hx : 0 < x) (hne : N + D + (c - a - b) * xi ≠ 0)
    (hne1 : x * N - a * xi ≠ 0) (hne2 : (1 - x) * N - b * xi ≠ 0) :
    deriv (fun xi ↦ c * log (c * xi) - a * log (x * N - a * xi) - b * log ((1 - x) * N - b * xi) + (c - a - b) * log (q / (N + D + (c - a - b) * xi))) xi = a ^ 2 / (x * N - a * xi) + b ^ 2 / ((1 - x) * N - b * xi) + c ^ 2 / (c * xi) - (c - a - b) ^ 2 / (N + D + (c - a - b) * xi) := by
  have hder : HasDerivAt (fun xi ↦ c * log (c * xi) - a * log (x * N - a * xi) - b * log ((1 - x) * N - b * xi) + (c - a - b) * log (q / (N + D + (c - a - b) * xi))) _ xi :=
    ((((((hasDerivAt_id' _).const_mul c).log (by positivity)).const_mul c).fun_sub (((((hasDerivAt_id' _).const_mul a).const_sub (x * N)).log hne1).const_mul a)).fun_sub (((((hasDerivAt_id' _).const_mul b).const_sub ((1 - x) * N)).log hne2).const_mul b)).fun_add ((((hasDerivAt_const _ q).fun_div (((hasDerivAt_id' _).const_mul (c - a - b)).const_add (N + D)) hne).log (by positivity)).const_mul (c - a - b))
  rw [hder.deriv]
  field_simp
  ring

/-- For positive amounts of A, B and C, their total times the sum of squared coefficients over amounts, minus (c − a − b)², equals a sum of three fractions, each a square divided by the product of two of the amounts. -/
theorem coefficient_amount_sum_identity (a b c u v w : ℝ) (ha : 0 < a) (hb : 0 < b) (hc : 0 < c) (hu : 0 < u) (hv : 0 < v)
    (hw : 0 < w) :
    (u + v + w) * (a ^ 2 / u + b ^ 2 / v + c ^ 2 / w) - (c - a - b) ^ 2 = (a * v - b * u) ^ 2 / (u * v) + (a * w + c * u) ^ 2 / (u * w) + (b * w + c * v) ^ 2 / (v * w) := by
  field_simp
  ring

end ReactionQuotientForDepositingASolid
